import Mathlib

/-!
# Atom-centred orbitals: a Cartesian derivative and a cubic-spline radial factor

Exchange-correlation gradients require derivatives of atom-centred orbitals χ = u(r)Y, with radial factor u and solid harmonic Y. Coordinates x, y, z are measured from the nucleus in bohr; rr is the distance r. The first example has Y = xz and u = exp(−2r), written ur.

In the second example u is a cubic spline with knots r = 0, Δ, 2Δ, assumed values (u₀, u₁, u₂) = (1, 1/4, 0) and zero end slopes. Its second derivatives at the knots, taken as given, are (m₀, m₁, m₂) = (−3, 3/2, 0)/Δ². On interval k, with τ = r/Δ − k,

u = (1 − τ)uₖ + τuₖ₊₁ − (Δ²/6)τ(1 − τ)[(2 − τ)mₖ + (1 + τ)mₖ₊₁].

The variable t is τ: r/Δ on the inner interval, r/Δ − 1 on the outer. The symbol u1 denotes the inner cubic 1 − 3t²/2 + 3t³/4, not the knot value u₁.
-/

open Real

namespace AtomCentredOrbitalsACartesianDerivative

/-- For positive x, y and z, the derivative of the orbital exp(−2r)·xz with respect to x is −2 exp(−2r)(x/r)·xz + exp(−2r)·z. -/
theorem x_derivative_of_exponential_xz_orbital (x y z rr ur : ℝ) (hx : 0 < x) (hy : 0 < y) (hz : 0 < z)
    (err : rr = √(x ^ 2 + y ^ 2 + z ^ 2)) (eur : ur = exp ((-2) * rr)) :
    deriv (fun x ↦ exp ((-2) * √(x ^ 2 + y ^ 2 + z ^ 2)) * x * z) x = (-2) * ur * (x / rr) * x * z + ur * z := by
  subst eur err
  have hder : HasDerivAt (fun x ↦ exp ((-2) * √(x ^ 2 + y ^ 2 + z ^ 2)) * x * z) _ x :=
    (((((((hasDerivAt_id' _).fun_pow 2).add_const (y ^ 2)).add_const (z ^ 2)).sqrt (by positivity)).const_mul (-2)).exp.fun_mul (hasDerivAt_id' _)).mul_const z
  rw [hder.deriv]
  ring

/-- With t = r/Δ, the spline formula for the inner interval, with knot values 1 and 1/4 and second derivatives −3/Δ² and 3/(2Δ²), equals 1 − 3t²/2 + 3t³/4. -/
theorem spline_inner_interval_eq_cubic (t u1 : ℝ) (ht : 0 < t) (eu1 : u1 = 1 - 3 * t ^ 2 / 2 + 3 * t ^ 3 / 4) :
    1 - t + t / 4 - t * (1 - t) * ((2 - t) * (-3) + (1 + t) * 3 / 2) / 6 = u1 := by
  subst eu1
  ring

/-- With t = r/Δ − 1, the spline formula for the outer interval, with knot values 1/4 and 0 and second derivatives 3/(2Δ²) and 0, equals (2 − (t + 1))³/4, that is (2 − r/Δ)³/4. -/
theorem spline_outer_interval_eq_cube (t : ℝ) (ht : 0 < t) :
    (1 - t) / 4 - t * (1 - t) * (2 - t) * (3 / 2) / 6 = (2 - (t + 1)) ^ 3 / 4 := by
  ring

/-- With t = r/Δ, the inner cubic 1 − 3t²/2 + 3t³/4 equals ((2 − t)³ − 4(1 − t)³)/4. -/
theorem inner_cubic_eq_difference_of_cubic_terms (t u1 : ℝ) (ht : 0 < t) (eu1 : u1 = 1 - 3 * t ^ 2 / 2 + 3 * t ^ 3 / 4) :
    ((2 - t) ^ 3 - 4 * (1 - t) ^ 3) / 4 = u1 := by
  subst eu1
  ring

end AtomCentredOrbitalsACartesianDerivative
